import Mathlib

/-!
# Average and determinant energies of gadolinium 4fⁿ 5dᵖ 6s² in terms of Slater integrals

The gadolinium configurations 4fⁿ 5dᵖ 6s² (n = 6, 7, 8; p = 0, 1) are assumed to share frozen radial functions. The following Slater–Condon energy expressions are taken as given.

The configuration average is E(n,p) = Ec + n·hf + p·hd + n(n−1)/2·Us + n·p·Vs. Ec is the closed-subshell energy; hf and hd are the 4f and 5d one-electron energies, including interaction with the closed subshells. The mean f–f and f–d pair energies are Us = Fs − 7As/13 and Vs = Gs − Bs/2. Here Fs = F⁰(ff) and Gs = F⁰(fd) are direct Slater integrals, and the exchange sums are
As = (4/105)F²(ff) + (2/77)F⁴(ff) + (100/3003)F⁶(ff),
Bs = (3/35)G¹(fd) + (4/105)G³(fd) + (10/231)G⁵(fd).

Seven spin-up 4f electrons have the f–f energy (49Fs − 7Fs − 49As)/2, and their interaction with a spin-up 5d electron is 7Gs − 7Bs.
-/

open Real

namespace AverageAndDeterminantEnergiesOfGadolinium

/-- For any 5d occupation p, the second difference E(8,p) − 2E(7,p) + E(6,p) of the average energies equals the mean f–f pair energy Us. -/
theorem second_difference_of_average_energy_eq_ff_pair_energy (Ec hf hd Us Vs p : ℝ) :
    Ec + 8 * hf + p * hd + 8 * (8 - 1) / 2 * Us + 8 * p * Vs - 2 * (Ec + 7 * hf + p * hd + 7 * (7 - 1) / 2 * Us + 7 * p * Vs) + (Ec + 6 * hf + p * hd + 6 * (6 - 1) / 2 * Us + 6 * p * Vs) = Us := by
  ring

/-- Half the mixed difference of the average energies, [(E(8,1) − E(6,1)) − (E(8,0) − E(6,0))]/2, equals the mean f–d pair energy Vs. -/
theorem half_mixed_difference_of_average_energy_eq_fd_pair_energy (Ec hf hd Us Vs : ℝ) :
    (Ec + 8 * hf + 1 * hd + 8 * (8 - 1) / 2 * Us + 8 * 1 * Vs - (Ec + 6 * hf + 1 * hd + 6 * (6 - 1) / 2 * Us + 6 * 1 * Vs) - (Ec + 8 * hf + 0 * hd + 8 * (8 - 1) / 2 * Us + 8 * 0 * Vs) + (Ec + 6 * hf + 0 * hd + 6 * (6 - 1) / 2 * Us + 6 * 0 * Vs)) / 2 = Vs := by
  ring

/-- For the determinant of 4f⁷ 5d 6s² with all 4f and 5d spins up, the f–f and f–d interaction energy minus its configuration average, 21(Fs − 7As/13) + 7(Gs − Bs/2), equals −(343/26)As − (7/2)Bs. -/
theorem parallel_spin_determinant_energy_minus_average (As Bs Fs Gs : ℝ) :
    (49 * Fs - 7 * Fs - 49 * As) / 2 + 7 * Gs - 7 * Bs - 21 * (Fs - 7 * As / 13) - 7 * (Gs - Bs / 2) = (-343) * As / 26 - 7 * Bs / 2 := by
  ring

end AverageAndDeterminantEnergiesOfGadolinium
